import Mathlib

/-!
# Rayleigh scattering by a small dielectric sphere

A homogeneous, isotropic, nonmagnetic sphere in vacuum is illuminated by a linearly polarised plane wave. The sphere is small compared with the wavelength, and fields are taken to leading order in the ratio of its radius to the wavelength. Its relative permittivity ep is real and positive. The field inside the sphere is 3 / (ep + 2) times the incident field E₀. The polarisability factor (ep - 1) / (ep + 2) is the dipole moment divided by 4πε₀a³E₀, where a is the radius. The total scattering cross-section is (8π/3)k⁴a⁶ times the square of this factor, where k is the vacuum wavenumber. The diameter of the sphere is q and the vacuum wavelength is w, so that a = q/2 and k = 2π/w.
-/

open Real

namespace RayleighScatteringByASmallDielectric

/-- The ratio 3 / (ep + 2) of internal to incident field, multiplied by 1 + (ep - 1) / 3, gives 1. It thus satisfies the static equation for a uniform field in the sphere. -/
theorem internal_field_ratio_solves_static_equation (ep : ℝ) (hep : 0 < ep) :
    3 / (ep + 2) * (1 + (ep - 1) / 3) = 1 := by
  field_simp
  ring

/-- The relative permittivity times the ratio of internal to incident field equals one plus twice the polarisability factor. -/
theorem permittivity_mul_internal_field_ratio_eq (ep : ℝ) (hep : 0 < ep) :
    ep * 3 / (ep + 2) = 1 + 2 * (ep - 1) / (ep + 2) := by
  field_simp
  ring

/-- The ratio of internal to incident field equals one minus the polarisability factor. -/
theorem internal_field_ratio_eq_one_sub_polarisability_factor (ep : ℝ) (hep : 0 < ep) :
    3 / (ep + 2) = 1 - (ep - 1) / (ep + 2) := by
  field_simp
  ring

/-- The prefactor (8π/3)k⁴a⁶ of the scattering cross-section, written with the diameter and the wavelength, is 2π⁵/3 times the sixth power of the diameter divided by the fourth power of the wavelength. -/
theorem cross_section_prefactor_in_diameter_and_wavelength (q w : ℝ) (hq : 0 < q) (hw : 0 < w) :
    8 * π / 3 * (2 * π / w) ^ 4 * (q / 2) ^ 6 = 2 * π ^ 5 / 3 * q ^ 6 / w ^ 4 := by
  ring

end RayleighScatteringByASmallDielectric
